import Mathlib

/-!
# Water permeation through a squeezed O-ring

Water permeates an O-ring sealing a pumped chamber. It dissolves by Henry's law (solubility Kk) and diffuses by Fick's law (diffusion coefficient Dd), both coefficients independent of concentration and strain. Impermeable flanges compress the cord, of length ll and diameter dd ≪ ll, to height hh; the squeeze is sg = 1 − hh/dd. The cross-section is modelled as a rectangle of height hh and unchanged area. With water partial pressures pp outside and pn inside, the steady water load (pressure × volume per time) is taken as Qs = (4/π)·Dd·Kk·ll·(pp − pn)·(1 − sg)².

The seal's conductance Cs is the load per unit pressure difference. Ss is the pumping speed for water, and pis = Cs·pp/(Cs + Ss) is the steady inside water pressure at that speed, giving the load Ss·pis.
-/

open Real

namespace WaterPermeationThroughASqueezedO

/-- At the inside pressure pis = Cs·pp/(Cs + Ss), the inflow through the seal, Cs·(pp − pis), equals the pump's throughput Ss·pis. -/
theorem inside_pressure_balances_permeation_and_pumping (pp Cs Ss pis : ℝ) (hpp : 0 < pp) (hCs : 0 < Cs) (hSs : 0 < Ss)
    (epis : pis = Cs * pp / (Cs + Ss)) :
    Cs * (pp - pis) = Ss * pis := by
  subst epis
  field_simp
  ring

/-- Doubling the pumping speed Ss at fixed conductance and outside pressure raises the steady water load by the fraction Cs/(2·Ss + Cs). -/
theorem fractional_load_increase_on_doubling_pumping_speed (pp Cs Ss pis : ℝ) (hpp : 0 < pp) (hCs : 0 < Cs) (hSs : 0 < Ss)
    (epis : pis = Cs * pp / (Cs + Ss)) :
    2 * Ss * (Cs * pp / (Cs + 2 * Ss)) / (Ss * pis) - 1 = Cs / (2 * Ss + Cs) := by
  subst epis
  field_simp
  ring

/-- At fixed inside and outside pressures, the derivative of the load with respect to the squeeze sg, multiplied by 1 − sg, equals −2·Qs. -/
theorem load_derivative_with_respect_to_squeeze (Dd Kk pp pn ll sg Qs : ℝ) (hDd : 0 < Dd) (hKk : 0 < Kk) (hpp : 0 < pp) (hpn : 0 < pn)
    (hll : 0 < ll) (hsg : 0 < sg)
    (eQs : Qs = 4 / π * Dd * Kk * ll * (pp - pn) * (1 - sg) ^ 2) :
    deriv (fun sg ↦ 4 / π * Dd * Kk * ll * (pp - pn) * (1 - sg) ^ 2) sg * (1 - sg) = (-2) * Qs := by
  subst eQs
  have hder : HasDerivAt (fun sg ↦ 4 / π * Dd * Kk * ll * (pp - pn) * (1 - sg) ^ 2) _ sg :=
    (((hasDerivAt_id' _).const_sub 1).fun_pow 2).const_mul (4 / π * Dd * Kk * ll * (pp - pn))
  rw [hder.deriv]
  ring

/-- With the squeeze written as 1 − hh/dd, the load equals (4/π)·Dd·Kk·ll·(pp − pn)·hh²/dd². At fixed gap hh and fixed pressures it thus varies as the inverse square of the cord diameter. -/
theorem load_in_fixed_gap_inverse_square_in_diameter (Dd Kk pp pn dd ll hh : ℝ) (hDd : 0 < Dd) (hKk : 0 < Kk) (hpp : 0 < pp) (hpn : 0 < pn)
    (hdd : 0 < dd) (hll : 0 < ll) (hhh : 0 < hh) :
    4 / π * Dd * Kk * ll * (pp - pn) * (1 - (1 - hh / dd)) ^ 2 = 4 / π * Dd * Kk * ll * (pp - pn) * hh ^ 2 / dd ^ 2 := by
  ring

end WaterPermeationThroughASqueezedO
